import Mathlib

/-!
# Singular oscillator on a quadrant: polynomial identities for the Hahn algebra and its structure function

A singular oscillator on x,y>0 (ħ = mass = 1) has H = Hx+Hy, with Hx = −½∂²/∂x² + ω²x²/2 + (α²−1/4)/(2x²) and Hy likewise with y, β. Boundary behaviours are x^(1/2+α), y^(1/2+β), where 0<|α|,|β|<1. Put X = Hx/(2ω), h = H/(2ω).

Taken as given: B† raises X by one at fixed h, with
B†B = F(X) = [(X−1/2)²−α²/4][(h−X+1/2)²−β²/4].
The conserved operator M = D(X)−4(B+B†), where D(X) = α²+β²−1+8X(h−X), obeys
[M,[X,M]] = 8hM − 8(XM+MX) + (16X−8h)D(X) + 32[F(X+1)−F(X)].
Level N has h = N+1+(α+β)/2, and its ladder starts at X = (1+α)/2.

All variables are real: z and hh are values of X and h; al = α, be = β; u1 = (1+α)/2 and u2 = (1+β)/2 are the ground-state values of X and Hy/(2ω); Dz = D(z), Fz = F(z); Nn = N; n is the position along the ladder.
-/

open Real

namespace SingularOscillatorOnAQuadrantPolynomial

/-- For positive values z of X and hh of h, the terms (16z−8h)D(z) + 32[F(z+1)−F(z)] of the commutator [M,[X,M]] sum to 16z + 8h(α²−β²−1), which is linear in z. -/
theorem hahn_commutator_polynomial_terms_are_linear (z hh u1 u2 al be Dz Fz : ℝ) (hz : 0 < z) (hhh : 0 < hh) (hu1 : 0 < u1) (hu2 : 0 < u2)
    (eal : al = 2 * u1 - 1) (ebe : be = 2 * u2 - 1)
    (eDz : Dz = al ^ 2 + be ^ 2 - 1 + 8 * z * (hh - z))
    (eFz : Fz = ((z - 1 / 2) ^ 2 - al ^ 2 / 4) * ((hh - z + 1 / 2) ^ 2 - be ^ 2 / 4)) :
    (16 * z - 8 * hh) * Dz + 32 * (((z + 1 - 1 / 2) ^ 2 - (2 * u1 - 1) ^ 2 / 4) * ((hh - (z + 1) + 1 / 2) ^ 2 - (2 * u2 - 1) ^ 2 / 4) - Fz) = 16 * z + 8 * hh * (al ^ 2 - be ^ 2 - 1) := by
  subst eFz eDz ebe eal
  ring

/-- With h = N+1+(α+β)/2 and n > 0, the structure function Φ(n) = F((1+α)/2+n) equals n(n+α)(N+1−n)(N+1−n+β). -/
theorem structure_function_factorizes (n u1 u2 Nn al be : ℝ) (hn : 0 < n) (hu1 : 0 < u1) (hu2 : 0 < u2) (eal : al = 2 * u1 - 1)
    (ebe : be = 2 * u2 - 1) :
    (((1 + al) / 2 + n - 1 / 2) ^ 2 - (2 * u1 - 1) ^ 2 / 4) * ((Nn + 1 + (al + be) / 2 - ((1 + al) / 2 + n) + 1 / 2) ^ 2 - (2 * u2 - 1) ^ 2 / 4) = n * (n + al) * (Nn + 1 - n) * (Nn + 1 - n + be) := by
  subst ebe eal
  ring

end SingularOscillatorOnAQuadrantPolynomial
